import Mathlib

/-!
# Joule heating of a model copper line by a constant current, without and with linear heat loss

A model copper line of fixed dimensions and density, initially at temperature T₀, carries a constant current density jj from time t = 0. Current density and temperature T are uniform. The heat capacity per unit volume, cv (mass density times specific heat), is constant. The resistivity is r·[1 + a·(T − T₀)], where r is the resistivity at T₀ and a is the temperature coefficient referred to T₀. Without heat loss, the heat balance is cv·dT/dt = jj²·r·[1 + a·(T − T₀)].

With a linear heat loss of cooling time τ, the power per unit volume cv·(T − T₀)/τ is subtracted. For a pulse of length tₚ, define z = t/tₚ, b = tₚ/τ, the dimensionless current action s = jj²·tₚ·r·a/cv and the scaled temperature rise x = a·(T − T₀). The heat balance then reads dx/dz = s·(1 + x) − b·x.
-/

open Real

namespace JouleHeatingOfAModelCopper

/-- For positive t, a, r, cv and jj, the temperature rise T − T₀ = [exp(jj²·t·r·a/cv) − 1]/a satisfies the heat balance without loss, cv·d(T − T₀)/dt = jj²·r·[1 + a·(T − T₀)]. -/
theorem exponential_temperature_rise_solves_adiabatic_heat_balance (t a r cv jj : ℝ) (ht : 0 < t) (ha : 0 < a) (hr : 0 < r) (hcv : 0 < cv) (hjj : 0 < jj) :
    cv * deriv (fun t ↦ (exp (jj ^ 2 * t * r * a / cv) - 1) / a) t = jj ^ 2 * r * (1 + a * (exp (jj ^ 2 * t * r * a / cv) - 1) / a) := by
  have hder : HasDerivAt (fun t ↦ (exp (jj ^ 2 * t * r * a / cv) - 1) / a) _ t :=
    ((((((hasDerivAt_id' _).const_mul (jj ^ 2)).mul_const r).mul_const a).div_const cv).exp.sub_const 1).div_const a
  rw [hder.deriv]
  field_simp
  ring

/-- For positive z, s and b with s ≠ b, the scaled temperature rise x = s·[exp((s − b)·z) − 1]/(s − b) satisfies the heat balance with linear loss, dx/dz = s·(1 + x) − b·x. -/
theorem scaled_temperature_rise_solves_heat_balance_with_linear_loss (z s b : ℝ) (hz : 0 < z) (hs : 0 < s) (hb : 0 < b) (hne : s - b ≠ 0) :
    deriv (fun z ↦ s * (exp ((s - b) * z) - 1) / (s - b)) z = s * (1 + s * (exp ((s - b) * z) - 1) / (s - b)) - b * s * (exp ((s - b) * z) - 1) / (s - b) := by
  have hder : HasDerivAt (fun z ↦ s * (exp ((s - b) * z) - 1) / (s - b)) _ z :=
    ((((hasDerivAt_id' _).const_mul (s - b)).exp.sub_const 1).const_mul s).div_const (s - b)
  rw [hder.deriv]
  field_simp
  ring

end JouleHeatingOfAModelCopper
